import Mathlib

/-!
# Capture of mobile metal ions by fixed acceptors

Mobile, positively charged metal ions in a semiconductor diffuse and drift towards fixed, negatively charged acceptors. The attraction is an unscreened Coulomb force, an ion is captured at once at the capture radius a, and pairs do not dissociate.

Around one acceptor, cp is the steady ion concentration at distance r, M the concentration far away, D the diffusion coefficient, and Rc the distance at which the Coulomb energy has the magnitude kT.

During pairing, Mt is the concentration of free ions at time t, M0 its initial value, K the capture coefficient (volume per time), and Nd the total acceptor concentration minus the total metal concentration.

For the temperature dependence, b is 1/(kT) and Ea the activation energy in D ∝ exp(−Ea·b). The pairing time constant is taken as proportional to T/D, hence to exp(Ea·b)/b.
-/

open Real

namespace CaptureOfMobileMetalIonsBy

/-- For the concentration profile cp, the inward flow of ions by diffusion and drift through a sphere of radius r is 4πD·Rc·M/(1 − exp(−Rc/a)). This value does not depend on r. -/
theorem inward_ion_flow_of_concentration_profile (r a Rc D M cp : ℝ) (hr : 0 < r) (ha : 0 < a) (hRc : 0 < Rc) (hD : 0 < D) (hM : 0 < M)
    (hne : 1 - exp ((-Rc) / a) ≠ 0)
    (ecp : cp = M * (1 - exp (Rc / r - Rc / a)) / (1 - exp ((-Rc) / a))) :
    4 * π * D * (r ^ 2 * deriv (fun r ↦ M * (1 - exp (Rc / r - Rc / a)) / (1 - exp ((-Rc) / a))) r + Rc * cp) = 4 * π * D * Rc * M / (1 - exp ((-Rc) / a)) := by
  subst ecp
  have hder : HasDerivAt (fun r ↦ M * (1 - exp (Rc / r - Rc / a)) / (1 - exp ((-Rc) / a))) _ r :=
    (((((hasDerivAt_const _ Rc).fun_div (hasDerivAt_id' _) (by positivity)).sub_const (Rc / a)).exp.const_sub 1).const_mul M).div_const (1 - exp ((-Rc) / a))
  rw [hder.deriv]
  field_simp
  ring

/-- The stated free-ion concentration Mt satisfies the pairing rate law: its time derivative is −K·Mt·(Nd + Mt). -/
theorem free_ion_concentration_satisfies_pairing_rate_law (t K Nd M0 Mt : ℝ) (ht : 0 < t) (hK : 0 < K) (hNd : 0 < Nd) (hM0 : 0 < M0)
    (hne : Nd + M0 * (1 - exp ((-K) * Nd * t)) ≠ 0)
    (eMt : Mt = Nd * M0 * exp ((-K) * Nd * t) / (Nd + M0 * (1 - exp ((-K) * Nd * t)))) :
    deriv (fun t ↦ Nd * M0 * exp ((-K) * Nd * t) / (Nd + M0 * (1 - exp ((-K) * Nd * t)))) t = (-K) * Mt * (Nd + Mt) := by
  subst eMt
  have hder : HasDerivAt (fun t ↦ Nd * M0 * exp ((-K) * Nd * t) / (Nd + M0 * (1 - exp ((-K) * Nd * t)))) _ t :=
    (((hasDerivAt_id' _).const_mul ((-K) * Nd)).exp.const_mul (Nd * M0)).fun_div (((((hasDerivAt_id' _).const_mul ((-K) * Nd)).exp.const_sub 1).const_mul M0).const_add Nd) hne
  rw [hder.deriv]
  grind

/-- For a time constant proportional to exp(Ea·b)/b, the slope of its logarithm against b = 1/(kT) is Ea − 1/b, which is the activation energy minus kT. -/
theorem slope_of_log_time_constant_against_inverse_temperature (b Ea : ℝ) (hb : 0 < b) (hEa : 0 < Ea) :
    deriv (fun b ↦ log (exp (Ea * b) / b)) b = Ea - 1 / b := by
  have hder : HasDerivAt (fun b ↦ log (exp (Ea * b) / b)) _ b :=
    (((hasDerivAt_id' _).const_mul Ea).exp.fun_div (hasDerivAt_id' _) (by positivity)).log (by positivity)
  rw [hder.deriv]
  field_simp

end CaptureOfMobileMetalIonsBy
